import Mathlib

/-!
# Donor ionisation: line fit over three temperatures and three donor classes

Independent donors in a semiconductor are in thermal equilibrium with conduction electrons that obey Boltzmann statistics. For one donor class, b1, b2, b3 are the values of 1/kT at three temperatures, y1, y2, y3 those of ln(K T^(−3/2)), with K the mass-action constant of ionisation, and bm, ym their means.

Next, donors occupy three classes of equal concentration, with ionised fractions pa, pb, pc, beside fully ionised acceptors. nn is the electron concentration. wa is the sum over classes of concentration times p(1 − p), p being the class's ionised fraction; wb is the total donor concentration times q(1 − q), q being the mean ionised fraction. If the donors are analysed as a single level, d ln K of the apparent constant is C = wa(wb + nn)/(wb(wa + nn)) times the average of the classes' d ln K, weighted by their terms in wa.
-/

open Real

namespace DonorIonisationLineFitOverThree

/-- For three temperatures, the products of the differences in 1/kT and in ln(K T^(−3/2)), summed over all pairs, equal three times the summed products of the deviations from the means. -/
theorem pair_difference_sum_eq_three_mul_deviation_sum (b1 b2 b3 y1 y2 y3 bm ym : ℝ) (hb1 : 0 < b1) (hb2 : 0 < b2) (hb3 : 0 < b3) (hy1 : 0 < y1)
    (hy2 : 0 < y2) (hy3 : 0 < y3) (ebm : bm = (b1 + b2 + b3) / 3)
    (eym : ym = (y1 + y2 + y3) / 3) :
    (b1 - b2) * (y1 - y2) + (b1 - b3) * (y1 - y3) + (b2 - b3) * (y2 - y3) = 3 * ((b1 - bm) * (y1 - ym) + (b2 - bm) * (y2 - ym) + (b3 - bm) * (y3 - ym)) := by
  subst eym ebm
  ring

/-- For three equally abundant donor classes, q(1 − q) at the mean ionised fraction q, minus the class average of p(1 − p), equals the variance of the ionised fraction. -/
theorem ionisation_term_difference_eq_variance (pa pb pc : ℝ) (hpa : 0 < pa) (hpb : 0 < pb) (hpc : 0 < pc) :
    (pa + pb + pc) / 3 * (1 - (pa + pb + pc) / 3) - (pa * (1 - pa) + pb * (1 - pb) + pc * (1 - pc)) / 3 = (pa ^ 2 + pb ^ 2 + pc ^ 2) / 3 - ((pa + pb + pc) / 3) ^ 2 := by
  ring

/-- The difference 1 − C equals the electron concentration times (wb − wa), divided by wb(wa + nn). -/
theorem one_sub_slope_factor_eq (wa wb nn : ℝ) (hwa : 0 < wa) (hwb : 0 < wb) (hnn : 0 < nn) :
    1 - wa * (wb + nn) / (wb * (wa + nn)) = nn * (wb - wa) / (wb * (wa + nn)) := by
  field_simp
  ring

end DonorIonisationLineFitOverThree
